import Mathlib

/-!
# Unequal emitter–cavity couplings: level shifts and boson interaction energy

Om identical two-level emitters couple to one lossless, far-detuned cavity mode with strengths gⱼ = ḡ(1+εⱼ), where ḡ is the mean coupling; x is the mean of εⱼ². Eliminating the photon gives a pairing Hamiltonian of strength G = g²/Δ, with g² the mean square coupling and Δ > 0 the detuning. Energies are in units of G.

With n excited emitters (particle–hole pairs, represented as bosons), the lowest level Eₙ is, to second order in εⱼ, the equal-coupling value −n(Om−n+1) plus the shift 4x·n(n−1)(Om−n)(Om−n+1)/(Om(Om−1)).

With S⁺ and S⁻ the summed raising and lowering operators, S⁺S⁻ has eigenvalue n(Om−n+1) on the symmetric sum of all n-pair configurations, and (n−1)(Om−n) on the ε-weighted state, where each configuration is weighted by the sum of εⱼ over its excited emitters.

These formulas are premises; Om and n are treated as real numbers.
-/

open Real

namespace UnequalEmitterCavityCouplingsLevelShifts

/-- The S⁺S⁻ eigenvalue n(Om−n+1) of the symmetric state exceeds the eigenvalue (n−1)(Om−n) of the ε-weighted state by exactly Om. -/
theorem symmetric_and_weighted_eigenvalues_differ_by_emitter_number (n Om : ℝ) (hn : 0 < n) (hOm : 0 < Om) :
    n * (Om - n + 1) - (n - 1) * (Om - n) = Om := by
  ring

/-- The factor (n−1)(Om−n), which carries the n-dependence of the shift relative to the equal-coupling level, has zero derivative with respect to n at n = (Om+1)/2. -/
theorem relative_shift_factor_stationary_at_midpoint (Om : ℝ) (hOm : 0 < Om) :
    deriv (fun n ↦ (n - 1) * (Om - n)) ((Om + 1) / 2) = 0 := by
  have hder : HasDerivAt (fun n ↦ (n - 1) * (Om - n)) _ ((Om + 1) / 2) :=
    ((hasDerivAt_id' _).sub_const 1).fun_mul ((hasDerivAt_id' _).const_sub Om)
  rw [hder.deriv]
  ring

/-- At half filling, n = Om/2, the second-order shift divided by the magnitude of the equal-coupling level equals x(Om−2)/(Om−1). -/
theorem relative_shift_at_half_filling (Om x : ℝ) (hOm : 0 < Om) (hx : 0 < x) (hne : Om / 2 * (Om - Om / 2 + 1) ≠ 0)
    (hne1 : Om * (Om - 1) ≠ 0) (hne2 : Om - 1 ≠ 0) :
    4 * x * (Om / 2) * (Om / 2 - 1) * (Om - Om / 2) * (Om - Om / 2 + 1) / (Om * (Om - 1)) / (Om / 2 * (Om - Om / 2 + 1)) = x * (Om - 2) / (Om - 1) := by
  field_simp
  ring

/-- With the second-order expressions for the levels, the interaction energy of two bosons, E₂ − 2E₁, equals 2[1 + 4x(Om−2)/Om] in units of G. -/
theorem two_boson_interaction_energy_to_second_order (Om x : ℝ) (hOm : 0 < Om) (hx : 0 < x) (hne : Om * (Om - 1) ≠ 0) :
    (-2) * (Om - 2 + 1) + 4 * x * 2 * (2 - 1) * (Om - 2) * (Om - 2 + 1) / (Om * (Om - 1)) - 2 * ((-1) * (Om - 1 + 1) + 4 * x * 1 * (1 - 1) * (Om - 1) * (Om - 1 + 1) / (Om * (Om - 1))) = 2 * (1 + 4 * x * (Om - 2) / Om) := by
  grind

end UnequalEmitterCavityCouplingsLevelShifts
